import Mathlib

/-!
# Sensitivity of a trap's voltage fraction and energy to the two onset voltages

A trap lies in an insulating film between metal electrodes at x = 0 and x = d. The positive magnitudes v1 and v2 are the onset voltages of current through the trap for electron injection from x = 0 and x = d, respectively. Assume a single sharp level, elastic tunnelling, sharp Fermi edges, perfectly conducting electrodes, and voltage-independent permittivity and fixed charge.

The onset conditions then give w = v2/(v1 + v2) and E/q = v1·v2/(v1 + v2). Here w is the fraction of the applied voltage dropping between x = 0 and the trap (its depth divided by d for uniform permittivity), E is the trap energy above the zero-bias Fermi level, and q is the positive elementary charge. The theorems compute the partial derivatives of these two expressions, which enter the linear propagation of reading errors.
-/

open Real

namespace SensitivityOfATrapSVoltage

/-- At fixed v2, the derivative of the voltage fraction w = v2/(v1 + v2) with respect to the onset voltage v1 is −v2/(v1 + v2)². -/
theorem voltage_fraction_deriv_first_onset (v1 v2 : ℝ) (hv1 : 0 < v1) (hv2 : 0 < v2) :
    deriv (fun v1 ↦ v2 / (v1 + v2)) v1 = (-v2) / (v1 + v2) ^ 2 := by
  have hder : HasDerivAt (fun v1 ↦ v2 / (v1 + v2)) _ v1 :=
    (hasDerivAt_const _ v2).fun_div ((hasDerivAt_id' _).add_const v2) (by positivity)
  rw [hder.deriv]
  ring

/-- At fixed v1, the derivative of the voltage fraction w = v2/(v1 + v2) with respect to the onset voltage v2 is v1/(v1 + v2)². -/
theorem voltage_fraction_deriv_second_onset (v1 v2 : ℝ) (hv1 : 0 < v1) (hv2 : 0 < v2) :
    deriv (fun v2 ↦ v2 / (v1 + v2)) v2 = v1 / (v1 + v2) ^ 2 := by
  have hder : HasDerivAt (fun v2 ↦ v2 / (v1 + v2)) _ v2 :=
    (hasDerivAt_id' _).fun_div ((hasDerivAt_id' _).const_add v1) (by positivity)
  rw [hder.deriv]
  ring

/-- At fixed v2, the derivative of the trap energy per elementary charge, E/q = v1·v2/(v1 + v2), with respect to the onset voltage v1 is (v2/(v1 + v2))², that is, w². -/
theorem trap_energy_per_charge_deriv_first_onset (v1 v2 : ℝ) (hv1 : 0 < v1) (hv2 : 0 < v2) :
    deriv (fun v1 ↦ v1 * v2 / (v1 + v2)) v1 = (v2 / (v1 + v2)) ^ 2 := by
  have hder : HasDerivAt (fun v1 ↦ v1 * v2 / (v1 + v2)) _ v1 :=
    ((hasDerivAt_id' _).mul_const v2).fun_div ((hasDerivAt_id' _).add_const v2) (by positivity)
  rw [hder.deriv]
  field_simp
  ring

/-- At fixed v1, the derivative of the trap energy per elementary charge, E/q = v1·v2/(v1 + v2), with respect to the onset voltage v2 is (v1/(v1 + v2))², that is, (1 − w)². -/
theorem trap_energy_per_charge_deriv_second_onset (v1 v2 : ℝ) (hv1 : 0 < v1) (hv2 : 0 < v2) :
    deriv (fun v2 ↦ v1 * v2 / (v1 + v2)) v2 = (v1 / (v1 + v2)) ^ 2 := by
  have hder : HasDerivAt (fun v2 ↦ v1 * v2 / (v1 + v2)) _ v2 :=
    ((hasDerivAt_id' _).const_mul v1).fun_div ((hasDerivAt_id' _).const_add v1) (by positivity)
  rw [hder.deriv]
  field_simp
  ring

end SensitivityOfATrapSVoltage
